# The unrestricted Hartree–Fock minimum of the Hubbard dimer, and its broken spin symmetry for U > 2t

Two electrons of opposite spin share the two equivalent sites (equal site energies, taken as zero) of a Hubbard dimer, each in its own orbital, and we want the lowest mean-field energy; the first choice to make is which orbitals may compete. Here they are arbitrary normalised complex orbitals $u$ (spin up) and $v$ (spin down), with no mirror relation imposed between them. Real orbitals are treated as well and give the same minimum.

The hopping amplitude $t>0$ favours spreading over both sites, and the on-site repulsion $U>0$ penalises the two electrons for meeting. The minimum is $-2t+U/2$ for $U\le 2t$ and $-2t^2/U$ for $U\ge 2t$. The crossover $U=2t$ is the dimer's Coulson–Fischer point.

## Orbitals and their energy

```lean
import Mathlib

open Complex

namespace HubbardDimerUHF

noncomputable section

/-- The orbital `u` on the two sites of the dimer has norm one. -/
def Normalized (u : Fin 2 → ℂ) : Prop := normSq (u 0) + normSq (u 1) = 1
```

An orbital is a function `Fin 2 → ℂ`, that is, two complex amplitudes $u_0,u_1$, with sites counted from 0. `normSq` is the squared modulus, so `Normalized u` says $|u_0|^2+|u_1|^2=1$.

```lean
/-- Bond order of an orbital: the real part of `conj (u 0) * u 1`. -/
def bond (u : Fin 2 → ℂ) : ℝ := (starRingEnd ℂ (u 0) * u 1).re
```

This is $b_u=\mathrm{Re}(\bar u_0u_1)$; `starRingEnd ℂ` is complex conjugation. It is the bond order contributed by one electron.

```lean
/-- Bond current of an orbital (in units of the hopping, up to a constant factor): the imaginary
part of `conj (u 0) * u 1`. -/
def current (u : Fin 2 → ℂ) : ℝ := (starRingEnd ℂ (u 0) * u 1).im
```

The imaginary part, $j_u=\mathrm{Im}(\bar u_0u_1)$, is proportional to the current along the bond. It vanishes for real orbitals.

```lean
/-- UHF energy of the dimer with a spin-up electron in `u` and a spin-down electron in `v`:
hopping `t` between the sites and repulsion `U` between the spin densities on each site. -/
def energy (t U : ℝ) (u v : Fin 2 → ℂ) : ℝ :=
  -2 * t * (bond u + bond v) + U * ∑ i, normSq (u i) * normSq (v i)
```

In ordinary notation,
$$E=-2t(b_u+b_v)+U\left(|u_0|^2|v_0|^2+|u_1|^2|v_1|^2\right).$$
This formula is the starting point. That it is the expectation value of the Hubbard Hamiltonian in the determinant built from $u$ and $v$ is the step from the physics to the model, and it is taken as given.

```lean
/-- The candidate minimum energy, for `U > 0`: `-2t + U/2` if `U ≤ 2t`, and `-2t²/U` otherwise. -/
def minEnergy (t U : ℝ) : ℝ := if U ≤ 2 * t then -2 * t + U / 2 else -2 * t ^ 2 / U
```

`minEnergy` names the candidate value. At $U=2t$ both branches give $-t$.

## The energy as a sum of squares

```lean
/-- For a normalised orbital, the density difference, twice the bond order and twice the bond
current form a unit vector (the Bloch vector). -/
theorem bloch {u : Fin 2 → ℂ} (hu : Normalized u) :
    (normSq (u 0) - normSq (u 1)) ^ 2 + 4 * bond u ^ 2 + 4 * current u ^ 2 = 1 := by
  have key : (normSq (u 0) - normSq (u 1)) ^ 2 + 4 * bond u ^ 2 + 4 * current u ^ 2
      = (normSq (u 0) + normSq (u 1)) ^ 2 := by
    simp only [bond, current, normSq_apply, mul_re, mul_im, conj_re, conj_im]
    ring
  unfold Normalized at hu
  rw [key, hu, one_pow]
```

Write $d_u=|u_0|^2-|u_1|^2$. Since $b_u^2+j_u^2=|u_0|^2|u_1|^2$,
$$d_u^2+4b_u^2+4j_u^2=(|u_0|^2+|u_1|^2)^2=1.$$
In Lean, `ring` checks the first equality after everything is expanded into real and imaginary parts, and normalisation supplies the second.

```lean
/-- For normalised orbitals the UHF energy is a quadratic in the total bond order plus `U/4`, `U/2`
and `U` times, respectively, the squares of the charge imbalance, the bond-order difference and the
bond currents. -/
theorem energy_eq (t U : ℝ) {u v : Fin 2 → ℂ} (hu : Normalized u) (hv : Normalized v) :
    energy t U u v = -2 * t * (bond u + bond v) + U / 2 * (bond u + bond v) ^ 2
      + U / 4 * (normSq (u 0) + normSq (v 0) - normSq (u 1) - normSq (v 1)) ^ 2
      + U / 2 * (bond u - bond v) ^ 2 + U * current u ^ 2 + U * current v ^ 2 := by
  have bu := bloch hu
  have bv := bloch hv
  unfold Normalized at hu hv
  rw [energy, Fin.sum_univ_two]
  linear_combination U / 2 * ((normSq (v 0) + normSq (v 1)) * hu + hv) - U / 4 * (bu + bv)
```

Normalisation gives $|u_0|^2=(1+d_u)/2$ and $|u_1|^2=(1-d_u)/2$, so the repulsion is $U(1+d_ud_v)/2$. Now write $d_ud_v=\tfrac12[(d_u+d_v)^2-d_u^2-d_v^2]$ and eliminate $d_u^2$ and $d_v^2$ with the previous identity. The repulsion becomes
$$U\left[\tfrac14(d_u+d_v)^2+b_u^2+b_v^2+j_u^2+j_v^2\right].$$
With $B=b_u+b_v$ and $b_u^2+b_v^2=\tfrac12B^2+\tfrac12(b_u-b_v)^2$,
$$E=-2tB+\tfrac U2B^2+\tfrac U4(d_u+d_v)^2+\tfrac U2(b_u-b_v)^2+U(j_u^2+j_v^2).$$
The tactic `linear_combination` is told which multiples of the known equations to add, and verifies the algebra.

```lean
/-- The bond order of a normalised orbital is at most `1/2`. -/
theorem bond_le {u : Fin 2 → ℂ} (hu : Normalized u) : bond u ≤ 1 / 2 := by
  nlinarith [bloch hu, sq_nonneg (normSq (u 0) - normSq (u 1)), sq_nonneg (current u),
    sq_nonneg (2 * bond u - 1)]
```

The Bloch identity gives $4b_u^2\le1$, hence $b_u\le\tfrac12$ and $B\le1$. `nlinarith` finds such inequalities from the squares it is handed.

```lean
private lemma eq_zero_of_mul_sq {U x : ℝ} (hU : 0 < U) (h : U * x ^ 2 ≤ 0) : x = 0 := by
  by_contra hx
  have : 0 < U * x ^ 2 := by positivity
  linarith
```

If $U>0$ and $Ux^2\le0$, then $x=0$. This turns a vanishing sum of squares into separate equations.

```lean
/-- For `U > 0` and normalised orbitals, the UHF energy equals `-2t²/U` exactly when both bond
orders are `t/U`, both bond currents vanish and the two sites carry equal charge. -/
theorem energy_eq_strong_iff {t U : ℝ} (hU : 0 < U) {u v : Fin 2 → ℂ}
    (hu : Normalized u) (hv : Normalized v) :
    energy t U u v = -2 * t ^ 2 / U ↔ bond u = t / U ∧ bond v = t / U ∧ current u = 0 ∧
      current v = 0 ∧ normSq (u 0) + normSq (v 0) = normSq (u 1) + normSq (v 1) := by
  have h1 : U * (t / U) = t := by field_simp
  have h2 : -2 * t ^ 2 / U = -2 * t * (t / U) := by ring
  rw [h2, energy_eq t U hu hv]
  generalize t / U = w at h1 ⊢
  constructor
  · intro h
    -- complete the square in the total bond order; every square must vanish
    have hs : U / 2 * (bond u + bond v - 2 * w) ^ 2
        + U / 4 * (normSq (u 0) + normSq (v 0) - normSq (u 1) - normSq (v 1)) ^ 2
        + U / 2 * (bond u - bond v) ^ 2 + U * current u ^ 2 + U * current v ^ 2 = 0 := by
      linear_combination h - 2 * (bond u + bond v - w) * h1
    have p1 := mul_nonneg hU.le (sq_nonneg (bond u + bond v - 2 * w))
    have p2 := mul_nonneg hU.le
      (sq_nonneg (normSq (u 0) + normSq (v 0) - normSq (u 1) - normSq (v 1)))
    have p3 := mul_nonneg hU.le (sq_nonneg (bond u - bond v))
    have p4 := mul_nonneg hU.le (sq_nonneg (current u))
    have p5 := mul_nonneg hU.le (sq_nonneg (current v))
    have q1 := eq_zero_of_mul_sq hU (x := bond u + bond v - 2 * w) (by linarith)
    have q2 := eq_zero_of_mul_sq hU
      (x := normSq (u 0) + normSq (v 0) - normSq (u 1) - normSq (v 1)) (by linarith)
    have q3 := eq_zero_of_mul_sq hU (x := bond u - bond v) (by linarith)
    exact ⟨by linarith, by linarith, eq_zero_of_mul_sq hU (by linarith),
      eq_zero_of_mul_sq hU (by linarith), by linarith⟩
  · rintro ⟨a, b, c, d, e⟩
    have e' : normSq (u 0) + normSq (v 0) - normSq (u 1) - normSq (v 1) = 0 := by linarith
    rw [a, b, c, d, e']
    linear_combination 2 * w * h1
```

Completing the square gives
$$-2tB+\tfrac U2B^2=\tfrac U2\left(B-\tfrac{2t}{U}\right)^2-\frac{2t^2}{U}.$$
So $E=-2t^2/U$ exactly when every square vanishes: $B=2t/U$ and $b_u=b_v$, hence $b_u=b_v=t/U$, with no currents and equal total charge on the sites. Lean abbreviates $t/U$ as `w` and keeps only the relation $Uw=t$. The two directions of the equivalence `↔` are proved separately.

## The lower bound and orbitals that reach it

```lean
/-- For `U > 0`, no pair of normalised orbitals has a UHF energy below `minEnergy`. -/
theorem minEnergy_le {t U : ℝ} (hU : 0 < U) {u v : Fin 2 → ℂ}
    (hu : Normalized u) (hv : Normalized v) : minEnergy t U ≤ energy t U u v := by
  have p2 := mul_nonneg hU.le
    (sq_nonneg (normSq (u 0) + normSq (v 0) - normSq (u 1) - normSq (v 1)))
  have p3 := mul_nonneg hU.le (sq_nonneg (bond u - bond v))
  have p4 := mul_nonneg hU.le (sq_nonneg (current u))
  have p5 := mul_nonneg hU.le (sq_nonneg (current v))
  rw [energy_eq t U hu hv, minEnergy]
  split_ifs with h
  · -- weak coupling: the total bond order is at most one
    have hs : 0 ≤ 1 - (bond u + bond v) := by linarith [bond_le hu, bond_le hv]
    have p0 := mul_nonneg hs (sub_nonneg.2 h)
    have p1 := mul_nonneg hU.le (sq_nonneg (1 - (bond u + bond v)))
    linarith
  · -- strong coupling: complete the square
    have h1 : U * (t / U) = t := by field_simp
    have h2 : -2 * t ^ 2 / U = -2 * t * (t / U) := by ring
    rw [h2]
    generalize t / U = w at h1 ⊢
    have p1 := mul_nonneg hU.le (sq_nonneg (bond u + bond v - 2 * w))
    have e : U * (bond u + bond v - 2 * w) ^ 2 = U * (bond u + bond v) ^ 2
        - 4 * t * (bond u + bond v) + 4 * t * w := by
      linear_combination (4 * w - 4 * (bond u + bond v)) * h1
    linarith
```

The squares other than those in $B$ are non-negative, so only $-2tB+\tfrac U2B^2$ needs a bound. For $U\le2t$,
$$-2tB+\tfrac U2B^2-\left(-2t+\tfrac U2\right)=(1-B)(2t-U)+\tfrac U2(1-B)^2\ge0,$$
because $B\le1$. For $U>2t$, the completed square gives the bound $-2t^2/U$. `split_ifs` separates the two cases.

```lean
private lemma attained {t U : ℝ} (ht : 0 < t) (hU : 0 < U) :
    ∃ x y : Fin 2 → ℝ, x 0 ^ 2 + x 1 ^ 2 = 1 ∧ y 0 ^ 2 + y 1 ^ 2 = 1 ∧
      -2 * t * (x 0 * x 1 + y 0 * y 1) + U * (x 0 ^ 2 * y 0 ^ 2 + x 1 ^ 2 * y 1 ^ 2)
        = minEnergy t U := by
  -- mirror-image orbitals with total bond order `r`
  have key : ∀ r : ℝ, 0 ≤ r → r ≤ 1 → -2 * t * r + U * r ^ 2 / 2 = minEnergy t U →
      ∃ x y : Fin 2 → ℝ, x 0 ^ 2 + x 1 ^ 2 = 1 ∧ y 0 ^ 2 + y 1 ^ 2 = 1 ∧
      -2 * t * (x 0 * x 1 + y 0 * y 1) + U * (x 0 ^ 2 * y 0 ^ 2 + x 1 ^ 2 * y 1 ^ 2)
        = minEnergy t U := by
    intro r h0 h1 h
    have s1 := Real.sq_sqrt (show 0 ≤ 1 + r by linarith)
    have s2 := Real.sq_sqrt (show 0 ≤ 1 - r by linarith)
    obtain ⟨a, ha⟩ : ∃ a, a = (√(1 + r) + √(1 - r)) / 2 := ⟨_, rfl⟩
    obtain ⟨b, hb⟩ : ∃ b, b = (√(1 + r) - √(1 - r)) / 2 := ⟨_, rfl⟩
    have n : a ^ 2 + b ^ 2 = 1 := by rw [ha, hb]; linear_combination (s1 + s2) / 2
    have m : a * b = r / 2 := by rw [ha, hb]; linear_combination (s1 - s2) / 4
    refine ⟨![a, b], ![b, a], n, (add_comm (b ^ 2) (a ^ 2)).trans n, ?_⟩
    rw [← h]
    change -2 * t * (a * b + b * a) + U * (a ^ 2 * b ^ 2 + b ^ 2 * a ^ 2) = _
    linear_combination (-4 * t + 2 * U * (a * b + r / 2)) * m
  by_cases h : U ≤ 2 * t
  · exact key 1 zero_le_one le_rfl (by rw [minEnergy, if_pos h]; ring)
  · have h1 : U * (t / U) = t := by field_simp
    have h2 : -2 * t ^ 2 / U = -2 * t * (t / U) := by ring
    have h3 : t / U ≤ 1 / 2 := by rw [div_le_iff₀ hU]; linarith
    refine key (2 * (t / U)) (by positivity) (by linarith) ?_
    rw [minEnergy, if_neg h, h2]
    linear_combination 2 * (t / U) * h1
```

For $0\le r\le1$ take the real mirror-image orbitals $u=(a,b)$ and $v=(b,a)$ with
$$a=\tfrac12\left(\sqrt{1+r}+\sqrt{1-r}\right),\qquad b=\tfrac12\left(\sqrt{1+r}-\sqrt{1-r}\right).$$
Then $a^2+b^2=1$ and $ab=r/2$, so $E=-2tr+Ur^2/2$. Choosing $r=1$ for $U\le2t$, and $r=2t/U$ otherwise, gives the two candidate values. The mirror form serves only to exhibit a minimiser; the lower bound holds for every pair.

```lean
private lemma energy_real (t U : ℝ) (x y : Fin 2 → ℝ) :
    energy t U (fun i => (x i : ℂ)) (fun i => (y i : ℂ)) =
      -2 * t * (x 0 * x 1 + y 0 * y 1) + U * (x 0 ^ 2 * y 0 ^ 2 + x 1 ^ 2 * y 1 ^ 2) := by
  simp only [energy, bond, Fin.sum_univ_two, normSq_ofReal, conj_ofReal, ← ofReal_mul, ofReal_re]
  ring

private lemma normalized_real {x : Fin 2 → ℝ} (h : x 0 ^ 2 + x 1 ^ 2 = 1) :
    Normalized (fun i => (x i : ℂ)) := by
  simp only [Normalized, normSq_ofReal]
  linarith
```

These two lemmas translate between real and complex orbitals: for real amplitudes, the energy and the normalisation reduce to the familiar real expressions.

```lean
/-- For `t, U > 0`, the global minimum of the UHF energy over all pairs of normalised complex
orbitals is `-2t + U/2` if `U ≤ 2t` and `-2t²/U` otherwise. -/
theorem uhf_minimum {t U : ℝ} (ht : 0 < t) (hU : 0 < U) :
    IsLeast {E | ∃ u v, Normalized u ∧ Normalized v ∧ energy t U u v = E}
      (if U ≤ 2 * t then -2 * t + U / 2 else -2 * t ^ 2 / U) := by
  constructor
  · obtain ⟨x, y, hx, hy, h⟩ := attained ht hU
    exact ⟨_, _, normalized_real hx, normalized_real hy, (energy_real t U x y).trans h⟩
  · rintro E ⟨u, v, hu, hv, rfl⟩
    exact minEnergy_le hU hu hv
```

The set contains every energy $E$ produced by some normalised pair. `IsLeast` says that the stated value belongs to this set and that no member lies below it, so it is an attained global minimum. The two bullets use the explicit orbitals and the lower bound.

```lean
/-- For `t, U > 0`, the UHF energy restricted to real unit vectors has the same global minimum:
`-2t + U/2` if `U ≤ 2t` and `-2t²/U` otherwise. -/
theorem uhf_minimum_real {t U : ℝ} (ht : 0 < t) (hU : 0 < U) :
    IsLeast {E | ∃ u v : Fin 2 → ℝ, u 0 ^ 2 + u 1 ^ 2 = 1 ∧ v 0 ^ 2 + v 1 ^ 2 = 1 ∧
      -2 * t * (u 0 * u 1 + v 0 * v 1) + U * (u 0 ^ 2 * v 0 ^ 2 + u 1 ^ 2 * v 1 ^ 2) = E}
      (if U ≤ 2 * t then -2 * t + U / 2 else -2 * t ^ 2 / U) := by
  refine ⟨attained ht hU, ?_⟩
  rintro E ⟨x, y, hx, hy, rfl⟩
  rw [← energy_real]
  exact minEnergy_le hU (normalized_real hx) (normalized_real hy)
```

The same holds for real unit vectors, with the energy written out in full. Allowing complex amplitudes does not lower the minimum.

## Which orbitals minimise the energy

```lean
/-- For `0 < U ≤ 2t`, normalised orbitals reach the energy `-2t + U/2` exactly when each of them
has equal amplitudes on the two sites. -/
theorem energy_eq_weak_iff {t U : ℝ} (hU : 0 < U) (h : U ≤ 2 * t) {u v : Fin 2 → ℂ}
    (hu : Normalized u) (hv : Normalized v) :
    energy t U u v = -2 * t + U / 2 ↔ u 0 = u 1 ∧ v 0 = v 1 := by
  -- for a normalised orbital, this fixes the antibonding weight by the bond order
  have key : ∀ w : Fin 2 → ℂ,
      normSq (w 0 - w 1) = normSq (w 0) + normSq (w 1) - 2 * bond w := by
    intro w
    simp only [bond, normSq_apply, sub_re, sub_im, mul_re, conj_re, conj_im]
    ring
  have bu := bond_le hu
  have bv := bond_le hv
  have eE := energy_eq t U hu hv
  have ku := key u
  have kv := key v
  unfold Normalized at hu hv
  constructor
  · intro hE
    have p0 := mul_nonneg (show 0 ≤ 1 - (bond u + bond v) by linarith) (sub_nonneg.2 h)
    have p2 := mul_nonneg hU.le
      (sq_nonneg (normSq (u 0) + normSq (v 0) - normSq (u 1) - normSq (v 1)))
    have p3 := mul_nonneg hU.le (sq_nonneg (bond u - bond v))
    have p4 := mul_nonneg hU.le (sq_nonneg (current u))
    have p5 := mul_nonneg hU.le (sq_nonneg (current v))
    have s := eq_zero_of_mul_sq hU (x := 1 - (bond u + bond v)) (by linarith)
    exact ⟨sub_eq_zero.1 (normSq_eq_zero.1 (by linarith)),
      sub_eq_zero.1 (normSq_eq_zero.1 (by linarith))⟩
  · rintro ⟨a, b⟩
    have a' : normSq (u 0) = normSq (u 1) := congrArg normSq a
    have b' : normSq (v 0) = normSq (v 1) := congrArg normSq b
    rw [sub_eq_zero.2 a, map_zero] at ku
    rw [sub_eq_zero.2 b, map_zero] at kv
    rw [energy, Fin.sum_univ_two, show bond u = 1 / 2 by linarith,
      show bond v = 1 / 2 by linarith, show normSq (u 0) = 1 / 2 by linarith,
      show normSq (u 1) = 1 / 2 by linarith, show normSq (v 0) = 1 / 2 by linarith,
      show normSq (v 1) = 1 / 2 by linarith]
    ring
```

For a normalised orbital $w$, $|w_0-w_1|^2=1-2b_w$. If $0<U\le2t$ and $E=-2t+U/2$, the weak-coupling estimate is an equality, so $\tfrac U2(1-B)^2=0$ and $B=1$. As each bond order is at most $\tfrac12$, both equal $\tfrac12$, which gives $u_0=u_1$ and $v_0=v_1$. Conversely, equal amplitudes make all site densities and both bond orders $\tfrac12$, and the energy follows. Both electrons then occupy the bonding orbital $(1,1)/\sqrt2$, up to a phase for each; this includes $U=2t$.

```lean
/-- For `t > 0` and `U > 2t`, every minimising pair of normalised orbitals has different spin-up
and spin-down densities on the first site, and `v` is not a complex multiple of `u`. -/
theorem broken_symmetry {t U : ℝ} (ht : 0 < t) (h : 2 * t < U) {u v : Fin 2 → ℂ}
    (hu : Normalized u) (hv : Normalized v)
    (hmin : ∀ u' v', Normalized u' → Normalized v' → energy t U u v ≤ energy t U u' v') :
    normSq (u 0) ≠ normSq (v 0) ∧ ∀ c : ℂ, v ≠ c • u := by
  have hU : 0 < U := by linarith
  have hne : normSq (u 0) ≠ normSq (v 0) := by
    intro heq
    obtain ⟨u', v', hu', hv', hE⟩ := (uhf_minimum ht hU).1
    have lo := minEnergy_le (t := t) hU hu hv
    have up := hmin u' v' hu' hv'
    rw [minEnergy, if_neg (not_le_of_gt h)] at lo
    rw [hE, if_neg (not_le_of_gt h)] at up
    obtain ⟨b, -, j, -, n⟩ := (energy_eq_strong_iff hU hu hv).1 (le_antisymm up lo)
    -- equal spin densities would force the bond order `t/U` up to `1/2`
    have B := bloch hu
    unfold Normalized at hu hv
    have d : normSq (u 0) - normSq (u 1) = 0 := by linarith
    rw [d, b, j] at B
    have w0 : 0 < t / U := by positivity
    have w1 : t / U < 1 / 2 := by rw [div_lt_iff₀ hU]; linarith
    nlinarith
  refine ⟨hne, ?_⟩
  rintro c rfl
  simp only [Normalized, Pi.smul_apply, smul_eq_mul, normSq_mul] at hu hv hne
  have hc : normSq c = 1 := by linear_combination hv - normSq c * hu
  exact hne (by rw [hc, one_mul])

end

end HubbardDimerUHF
```

The hypothesis `hmin` says that $(u,v)$ is a global minimiser. For $U>2t$ its energy is $-2t^2/U$, so $b_u=t/U$, $j_u=0$ and the total charge is uniform. Suppose that $|u_0|^2=|v_0|^2$. Uniform charge and normalisation then force $d_u=0$, and the Bloch identity gives $4(t/U)^2=1$, contradicting $0<t/U<\tfrac12$. The spin densities on site 0 therefore differ.

If $v=cu$ (`c • u` in Lean), normalisation gives $|c|=1$ and hence equal densities, which has just been excluded. So the two orbitals differ by more than a phase; $c=1$ gives $u\ne v$. Real minimisers obey this too, since the real and complex minima coincide.

In electronic-structure terms, this is the two-site, one-orbital-per-site version of what happens when the bond of H₂ is stretched: $U/t$ grows, and past a critical value the lowest unrestricted Hartree–Fock solution no longer places both electrons in the same orbital.

```lean
#print axioms HubbardDimerUHF.uhf_minimum_real
-- 'HubbardDimerUHF.uhf_minimum_real' depends on axioms: [propext, Classical.choice, Quot.sound]
#print axioms HubbardDimerUHF.energy_eq_weak_iff
-- 'HubbardDimerUHF.energy_eq_weak_iff' depends on axioms: [propext, Classical.choice, Quot.sound]
#print axioms HubbardDimerUHF.broken_symmetry
-- 'HubbardDimerUHF.broken_symmetry' depends on axioms: [propext, Classical.choice, Quot.sound]
```
